import Mathlib

/-!
# Hydrogen loss from a silicon-germanium surface with fast site exchange

Hydrogen desorbs from a surface with a fraction x of Ge sites and 1 − x of Si sites. Each site holds at most one H atom, and the atoms do not interact. Exchange between the sites is fast enough to keep them in mutual equilibrium, and the total coverage is low.

A site with binding energy EA has the occupation occA. Here tau = k_B·T, z = exp(μ/tau) with the chemical potential μ of H, and q is the partition function of the motion of an adsorbed atom, counted from its lowest level. It is assumed that q is the same on Si and Ge sites. The equilibrium constant for moving H from Ge to Si is then Kq = exp(ΔE/tau), where ΔE is the binding energy on Si minus that on Ge.

kS and kG are the first-order desorption rate constants per H atom on Si and Ge sites, and kform is that of the whole layer.
-/

open Real

namespace HydrogenLossFromASiliconGermanium

/-- The occupation of a site, given as z times the z-derivative of the logarithm of its grand partition function, equals the weight of the occupied state divided by the sum of the weights of the empty and occupied states. -/
theorem site_occupation_from_log_partition_function (z q EA tau occA : ℝ) (hz : 0 < z) (hq : 0 < q) (hEA : 0 < EA) (htau : 0 < tau)
    (eoccA : occA = z * deriv (fun z ↦ log (1 + z * q * exp (EA / tau))) z) :
    occA = z * q * exp (EA / tau) / (1 + z * q * exp (EA / tau)) := by
  subst eoccA
  have hder : HasDerivAt (fun z ↦ log (1 + z * q * exp (EA / tau))) _ z :=
    ((((hasDerivAt_id' _).mul_const q).mul_const (exp (EA / tau))).const_add 1).log (by positivity)
  rw [hder.deriv]
  ring

/-- At the midpoint between the Si and Ge desorption constants, the product of the distances to the two constants is a quarter of their squared difference. -/
theorem product_of_rate_distances_at_midpoint (kS kG : ℝ) (hkS : 0 < kS) (hkG : 0 < kG) :
    ((kS + kG) / 2 - kS) * (kG - (kS + kG) / 2) = (kG - kS) ^ 2 / 4 := by
  ring

/-- The derivative of the effective desorption constant with respect to the exchange constant Kq, at fixed x, kS and kG, is −x(1 − x)(kG − kS)/((1 − x)Kq + x)². -/
theorem deriv_effective_rate_wrt_exchange_constant (x Kq kS kG : ℝ) (hx : 0 < x) (hKq : 0 < Kq) (hkS : 0 < kS) (hkG : 0 < kG)
    (hne : (1 - x) * Kq + x ≠ 0) (hne1 : ((1 - x) * Kq + x) ^ 2 ≠ 0) :
    deriv (fun Kq ↦ ((1 - x) * Kq * kS + x * kG) / ((1 - x) * Kq + x)) Kq = (-x) * (1 - x) * (kG - kS) / ((1 - x) * Kq + x) ^ 2 := by
  have hder : HasDerivAt (fun Kq ↦ ((1 - x) * Kq * kS + x * kG) / ((1 - x) * Kq + x)) _ Kq :=
    ((((hasDerivAt_id' _).const_mul (1 - x)).mul_const kS).add_const (x * kG)).fun_div (((hasDerivAt_id' _).const_mul (1 - x)).add_const x) hne
  rw [hder.deriv]
  ring

/-- The share of the hydrogen that sits on Ge sites differs from the Ge site fraction x by −x(1 − x)(Kq − 1)/((1 − x)Kq + x). -/
theorem ge_hydrogen_share_sub_ge_site_fraction (x Kq : ℝ) (hx : 0 < x) (hKq : 0 < Kq) (hne : (1 - x) * Kq + x ≠ 0) :
    x / ((1 - x) * Kq + x) - x = (-x) * (1 - x) * (Kq - 1) / ((1 - x) * Kq + x) := by
  field_simp
  ring

/-- The effective desorption constant minus the site average (1 − x)kS + x·kG equals −x(1 − x)(Kq − 1)(kG − kS)/((1 − x)Kq + x). -/
theorem effective_rate_sub_site_average (x Kq kS kG kform : ℝ) (hx : 0 < x) (hKq : 0 < Kq) (hkS : 0 < kS) (hkG : 0 < kG)
    (hne : (1 - x) * Kq + x ≠ 0)
    (ekform : kform = ((1 - x) * Kq * kS + x * kG) / ((1 - x) * Kq + x)) :
    kform - ((1 - x) * kS + x * kG) = (-x) * (1 - x) * (Kq - 1) * (kG - kS) / ((1 - x) * Kq + x) := by
  subst ekform
  field_simp
  ring

end HydrogenLossFromASiliconGermanium
